import Mathlib

/-!
# Spectral weight of the lower branch in a BCS superconductor

One band, with equal energies at opposite wave vectors, is described by the BCS mean-field Hamiltonian with singlet pairing. The spectral function for one spin then has two peaks at each wave vector, at the energies En and −En measured from the chemical potential. Here xi is the normal-state band energy, also measured from the chemical potential, D is the gap parameter, taken as real, positive and independent of xi, and En = √(xi² + D²). The spectral weight of the peak at −En is v2 = (1 − xi/En)/2, where the weights of the two peaks add up to 1.
-/

open Real

namespace SpectralWeightOfTheLowerBranch

/-- The derivative of the spectral weight of the lower branch with respect to the normal-state band energy xi, at constant gap parameter D, is −D²/(2En³). -/
theorem deriv_lower_branch_weight (xi D En : ℝ) (hD : 0 < D) (hne : √(xi ^ 2 + D ^ 2) ≠ 0) (hne1 : 2 * En ^ 3 ≠ 0)
    (eEn : En = √(xi ^ 2 + D ^ 2)) :
    deriv (fun xi ↦ (1 - xi / √(xi ^ 2 + D ^ 2)) / 2) xi = (-D ^ 2) / (2 * En ^ 3) := by
  subst eEn
  have hder : HasDerivAt (fun xi ↦ (1 - xi / √(xi ^ 2 + D ^ 2)) / 2) _ xi :=
    (((hasDerivAt_id' _).fun_div ((((hasDerivAt_id' _).fun_pow 2).add_const (D ^ 2)).sqrt (by positivity)) hne).const_sub 1).div_const 2
  rw [hder.deriv]
  field_simp
  rw [Real.sq_sqrt (by positivity)]
  ring

/-- The spectral weight v2 = (1 − xi/En)/2 of the lower branch equals D²/(2En(En + xi)). -/
theorem lower_branch_weight_eq_gap_sq_div (xi D En v2 : ℝ) (hD : 0 < D) (hne : En ≠ 0) (hne1 : 2 * En * (En + xi) ≠ 0)
    (eEn : En = √(xi ^ 2 + D ^ 2)) (ev2 : v2 = (1 - xi / En) / 2) :
    v2 = D ^ 2 / (2 * En * (En + xi)) := by
  subst ev2 eEn
  grind

end SpectralWeightOfTheLowerBranch
